import Mathlib

/-!
# Electron cooling in a laser-heated metal film: two-temperature model

A short laser pulse heats the conduction electrons of a metal film, which then pass energy to the lattice. Electrons and lattice each have a uniform temperature, and no heat leaves the film. T is the electron temperature during cooling and T2 its value just after the pulse, when the lattice is still at its initial temperature. Tl is the lattice temperature where it is held fixed; otherwise the lattice warms up, and Tf is the common final temperature. Per unit volume, the electron heat capacity is gm·T, with gm constant, and the lattice heat capacity is the constant Cl. G is the power per unit volume and per kelvin of temperature difference that flows from electrons to lattice. B stands for 2·Cl/gm, which is a temperature.
-/

open Real

namespace ElectronCoolingInALaserHeated

/-- For a fixed lattice temperature Tl, the derivative of T + Tl·ln(T − Tl) with respect to the electron temperature T is T/(T − Tl). -/
theorem deriv_fixed_lattice_cooling_integral (T Tl : ℝ) (hT : 0 < T) (hTl : 0 < Tl) (hne : T - Tl ≠ 0) :
    deriv (fun T ↦ T + Tl * log (T - Tl)) T = T / (T - Tl) := by
  have hder : HasDerivAt (fun T ↦ T + Tl * log (T - Tl)) _ T :=
    (hasDerivAt_id' _).fun_add ((((hasDerivAt_id' _).sub_const Tl).log hne).const_mul Tl)
  rw [hder.deriv]
  field_simp
  ring

/-- With the lattice temperature written as Tf − (T2² − Tf²)/B + (T2² − T²)/B, the difference between electron and lattice temperature equals (T − Tf)(T + Tf + B)/B. -/
theorem electron_lattice_difference_factorization (T T2 B Tf : ℝ) (hT : 0 < T) (hT2 : 0 < T2) (hB : 0 < B) (hTf : 0 < Tf) :
    T - (Tf - (T2 ^ 2 - Tf ^ 2) / B + (T2 ^ 2 - T ^ 2) / B) = (T - Tf) * (T + Tf + B) / B := by
  field_simp
  ring

/-- The fraction T/((T − Tf)(T + Tf + B)), which occurs in the separated cooling equation for a warming lattice, splits into partial fractions with denominators T − Tf and T + Tf + B. -/
theorem warming_lattice_partial_fractions (T B Tf : ℝ) (hT : 0 < T) (hB : 0 < B) (hTf : 0 < Tf) (hne : (T - Tf) * (T + Tf + B) ≠ 0)
    (hne1 : T - Tf ≠ 0) :
    T / ((T - Tf) * (T + Tf + B)) = (Tf / (T - Tf) + (Tf + B) / (T + Tf + B)) / (2 * Tf + B) := by
  field_simp
  ring

/-- The relaxation rate near equilibrium, G(2·Tf + B)/(gm·Tf·B) with B = 2·Cl/gm, equals the sum of G divided by the electron heat capacity at Tf and G divided by the lattice heat capacity. -/
theorem near_equilibrium_rate_eq_sum (G gm Tf Cl : ℝ) (hG : 0 < G) (hgm : 0 < gm) (hTf : 0 < Tf) (hCl : 0 < Cl) :
    G * (2 * Tf + 2 * Cl / gm) / (gm * Tf * 2 * Cl / gm) = G / (gm * Tf) + G / Cl := by
  field_simp
  ring

end ElectronCoolingInALaserHeated
